import Mathlib

/-!
# Löwdin orbitals of a symmetric pair: zero differential overlap and Coulomb integrals

Two real, normalised, symmetry-equivalent functions χ₁ and χ₂, such as the carbon 2p functions of the ethylene π pair, have overlap u with 0 < u < 1. Their Löwdin functions are λ₁ = pχ₁ + qχ₂ and λ₂ = qχ₁ + pχ₂, where p and q are the diagonal and off-diagonal elements of the inverse square root of the overlap matrix. The Mulliken approximation χ₁χ₂ ≈ (u/2)(χ₁² + χ₂²) is assumed. It gives λ₁λ₂ = [pq + (u/2)(p² + q²)](χ₁² + χ₂²), λ₁² = c1·χ₁² + c2·χ₂² and λ₂² = c2·χ₁² + c1·χ₂², with weights c1 = (1 + w)/2 and c2 = (1 − w)/2, where w = 1/√(1 − u²). The Coulomb integral of χ₁² (or χ₂²) with itself is x, and that of χ₁² with χ₂² is y.
-/

open Real

namespace LWdinOrbitalsOfASymmetric

/-- The Löwdin coefficients of the pair satisfy pq = −(u/2)(p² + q²). Thus the coefficient of χ₁² + χ₂² in the Mulliken approximation to λ₁λ₂ is zero. -/
theorem lowdin_product_mulliken_coefficient_vanishes (u p q : ℝ) (hu : 0 < u) (hne : √(1 - u) ≠ 0)
    (ep : p = (1 / √(1 + u) + 1 / √(1 - u)) / 2) (eq : q = (1 / √(1 + u) - 1 / √(1 - u)) / 2) :
    p * q = (-(p ^ 2 + q ^ 2)) * u / 2 := by
  subst eq ep
  grind

/-- The Coulomb integral of λ₁² with itself, which in the Mulliken approximation is (c1² + c2²)x + 2·c1·c2·y, equals the original one-centre integral x plus u²(x − y)/[2(1 − u²)]. -/
theorem lowdin_one_centre_coulomb_integral_shift (u x y w c1 c2 : ℝ) (hu : 0 < u) (hne : √(1 - u ^ 2) ≠ 0) (hne1 : 2 * (1 - u ^ 2) ≠ 0)
    (ew : w = 1 / √(1 - u ^ 2)) (ec1 : c1 = (1 + w) / 2) (ec2 : c2 = (1 - w) / 2) :
    (c1 ^ 2 + c2 ^ 2) * x + 2 * c1 * c2 * y = x + u ^ 2 * (x - y) / (2 * (1 - u ^ 2)) := by
  subst ec2 ec1 ew
  grind

/-- The Coulomb integral of λ₁² with λ₂², which in the Mulliken approximation is 2·c1·c2·x + (c1² + c2²)y, equals the original two-centre integral y minus u²(x − y)/[2(1 − u²)]. -/
theorem lowdin_two_centre_coulomb_integral_shift (u x y w c1 c2 : ℝ) (hu : 0 < u) (hne : √(1 - u ^ 2) ≠ 0) (hne1 : 2 * (1 - u ^ 2) ≠ 0)
    (ew : w = 1 / √(1 - u ^ 2)) (ec1 : c1 = (1 + w) / 2) (ec2 : c2 = (1 - w) / 2) :
    2 * c1 * c2 * x + (c1 ^ 2 + c2 ^ 2) * y = y - u ^ 2 * (x - y) / (2 * (1 - u ^ 2)) := by
  subst ec2 ec1 ew
  grind

end LWdinOrbitalsOfASymmetric
